import Mathlib

/-!
# Rate correction for electron transfer with a fluctuating coupling

An electron passes between two ions in water, as from Fe²⁺ to Fe³⁺, through a weak electronic coupling H that fluctuates in time. The golden rule gives the rate. The energy gap is classical, Gaussian and static during the time integral, with mean L + G and variance 2·L·K. Here L is the reorganisation energy, G the reaction free energy and K the thermal energy k_B·T. H fluctuates independently of the gap, with ⟨H(t)H(0)⟩ = ⟨H⟩² + (⟨H²⟩ − ⟨H⟩²)·exp(−t²/(2·ts²)), where ts is the correlation time. The ratio r is ⟨H⟩²/⟨H²⟩, and hb is the reduced Planck constant ħ. Relative to the rate with H held at √⟨H²⟩, the correction to first order in 1/ts² is 2·(hb/ts)²·(1 − r)·((L + G)² − 2·L·K)/(4·L·K)².
-/

open Real

namespace RateCorrectionForElectronTransferWith

/-- For self-exchange, where the reaction free energy is zero, the relative rate correction equals (hb/ts)²·(1 − r)·(1 − 2·K/L)/(8·K²). -/
theorem self_exchange_rate_correction (L K hb ts r : ℝ) (hL : 0 < L) (hK : 0 < K) (hhb : 0 < hb) (hts : 0 < ts) (hr : 0 < r) :
    2 * (hb / ts) ^ 2 * (1 - r) * (L ^ 2 - 2 * L * K) / (4 * L * K) ^ 2 = (hb / ts) ^ 2 * (1 - r) * (1 - 2 * K / L) / (8 * K ^ 2) := by
  field_simp
  ring

/-- The relative rate correction of a step with free energy G minus that of its reverse, with free energy −G and the same L, K, ts and r, is (1 − r)·hb²·G/(2·ts²·L·K²). -/
theorem forward_sub_reverse_rate_correction (L K hb G ts r : ℝ) (hL : 0 < L) (hK : 0 < K) (hhb : 0 < hb) (hG : 0 < G) (hts : 0 < ts)
    (hr : 0 < r) :
    2 * (hb / ts) ^ 2 * (1 - r) * ((L + G) ^ 2 - (L - G) ^ 2) / (4 * L * K) ^ 2 = (1 - r) * hb ^ 2 * G / (2 * ts ^ 2 * L * K ^ 2) := by
  field_simp
  ring

end RateCorrectionForElectronTransferWith
